import Mathlib

/-!
# Hubbard-I bands: spectral weight, gap, and parameters from the band edges

In the Hubbard-I approximation for a single paramagnetic band, Us > 0 is the on-site repulsion, es a bare band energy in [−Ds, Ds], ms the density per site and spin, and qs = 1−2·ms the hole concentration. With energy ω measured from the on-site level, the Green function is (ω−ω₀)/p, where ω₀ = (1−ms)·Us and p = ω(ω−Us)−es·(ω−ω₀). Its poles form two bands E± = (Us+es±Ss)/2, with splitting Ss = √((Us−es)²+4·Us·es·ms). Eup is E₊, Zup its spectral weight, and gaps the band gap.

Conversely, the parameters follow from the lower band's width wa, the upper band's width wb and the gap ga. The splittings at the bottom and top of the bare band are P = wa+ga and Q = wb+ga. The bare half width is Dw = (wa+wb)/2, the squared repulsion is U2w = (P²+Q²)/2−Dw², and the squared hole concentration is q² = (P²−Q²)²/(16·U2w·Dw²).
-/

open Real

namespace HubbardIBandsSpectralWeightGap

/-- For nonzero splitting Ss, the residue expression (Eup − ω₀)/Ss of the upper band equals Zup = 1/2 − (qs·Us − es)/(2·Ss). -/
theorem upper_band_weight_closed_form (Us es ms Ss Eup qs Zup : ℝ) (hUs : 0 < Us) (hms : 0 < ms) (hne : 2 * Ss ≠ 0)
    (hne1 : Ss ≠ 0) (eSs : Ss = √((Us - es) ^ 2 + 4 * Us * es * ms))
    (eEup : Eup = (Us + es + Ss) / 2) (eqs : qs = 1 - 2 * ms)
    (eZup : Zup = 1 / 2 - (Us * qs - es) / (2 * Ss)) :
    (Eup - (1 - ms) * Us) / Ss = Zup := by
  subst eZup eqs eEup eSs
  grind

/-- At ω = ω₀ the denominator p of the Green function equals −ms·(1 − ms)·Us², whatever the bare band energy es. -/
theorem denominator_at_omega0_independent_of_band_energy (Us es ms : ℝ) (hUs : 0 < Us) (hms : 0 < ms) :
    (1 - ms) * Us * ((1 - ms) * Us - Us) - es * ((1 - ms) * Us - (1 - ms) * Us) = (-ms) * (1 - ms) * Us ^ 2 := by
  ring

/-- The gap E₊(−Ds) − E₋(Ds) equals the mean of the two edge splittings √(Us² + Ds² ± 2·qs·Us·Ds) minus the bare half width Ds. -/
theorem band_gap_eq_mean_edge_splitting_sub_half_width (Us Ds ms qs gaps : ℝ) (hUs : 0 < Us) (hDs : 0 < Ds) (hms : 0 < ms)
    (eqs : qs = 1 - 2 * ms)
    (egaps : gaps = (√(Us ^ 2 + Ds ^ 2 + 2 * qs * Us * Ds) + √(Us ^ 2 + Ds ^ 2 - 2 * qs * Us * Ds)) / 2 - Ds) :
    (Us + (-Ds) + √((Us - (-Ds)) ^ 2 + 4 * Us * (-Ds) * ms)) / 2 - (Us + Ds - √((Us - Ds) ^ 2 + 4 * Us * Ds * ms)) / 2 = gaps := by
  subst egaps eqs
  ring

/-- In terms of the gap and the two band widths, the inferred squared repulsion is U2w = ga·(ga + 2·Dw) + (wa − wb)²/4. -/
theorem repulsion_squared_from_gap_and_widths (ga wa wb Dw U2w : ℝ) (hga : 0 < ga) (hwa : 0 < wa) (hwb : 0 < wb)
    (eDw : Dw = (wa + wb) / 2) (eU2w : U2w = ((wa + ga) ^ 2 + (wb + ga) ^ 2) / 2 - Dw ^ 2) :
    U2w = ga * (ga + 2 * Dw) + (wa - wb) ^ 2 / 4 := by
  subst eU2w eDw
  ring

/-- The inferred hole concentration q satisfies 1 − q² = ga·(ga + 2·Dw)·wa·wb/(U2w·Dw²), provided the denominator is nonzero. -/
theorem one_sub_hole_concentration_squared_from_gap_and_widths (ga wa wb Dw U2w : ℝ) (hga : 0 < ga) (hwa : 0 < wa) (hwb : 0 < wb)
    (hne : 16 * U2w * Dw ^ 2 ≠ 0) (hne1 : U2w * Dw ^ 2 ≠ 0) (eDw : Dw = (wa + wb) / 2)
    (eU2w : U2w = ((wa + ga) ^ 2 + (wb + ga) ^ 2) / 2 - Dw ^ 2) :
    1 - ((wa + ga) ^ 2 - (wb + ga) ^ 2) ^ 2 / (16 * U2w * Dw ^ 2) = ga * (ga + 2 * Dw) * wa * wb / (U2w * Dw ^ 2) := by
  subst eU2w eDw
  grind

end HubbardIBandsSpectralWeightGap
